import Mathlib

/-!
# Mean number of islands touched by an oblique track: effect of isolation gaps

A straight ionizing track crosses a thin layer with a periodic array of memory cells, with pitches A and B along two perpendicular directions. Each cell holds one rectangular silicon island with sides A − G and B − G, where G is the width of the oxide gap between neighboring islands. L is the length of the track projected onto the layer plane. Entry point and azimuth are uniformly distributed, and the array extends beyond the track ends. The mean number of islands touched per track is then taken as [(A − G)(B − G) + (2L/π)(A + B − 2G)]/(AB). The relative loss is the size of the reduction linear in G, divided by the mean count at G = 0: [G(A + B) + 4GL/π]/[AB + 2L(A + B)/π].
-/

open Real

namespace MeanNumberOfIslandsTouchedBy

/-- The derivative of the mean number of islands touched per track with respect to the gap width, taken at zero gap, is −(1/A + 1/B) − 4L/(πAB). -/
theorem deriv_mean_island_count_at_zero_gap (A B L : ℝ) (hA : 0 < A) (hB : 0 < B) (hL : 0 < L) :
    deriv (fun G ↦ ((A - G) * (B - G) + 2 * L / π * (A + B - 2 * G)) / (A * B)) 0 = (-(1 / A + 1 / B)) - 4 * L / (π * A * B) := by
  have hder : HasDerivAt (fun G ↦ ((A - G) * (B - G) + 2 * L / π * (A + B - 2 * G)) / (A * B)) _ 0 :=
    ((((hasDerivAt_id' _).const_sub A).fun_mul ((hasDerivAt_id' _).const_sub B)).fun_add ((((hasDerivAt_id' _).const_mul 2).const_sub (A + B)).const_mul (2 * L / π))).div_const (A * B)
  rw [hder.deriv]
  field_simp
  ring

/-- The derivative of the relative loss with respect to the projected track length L is −2G(A² + B²)/(π[AB + 2L(A + B)/π]²). -/
theorem deriv_relative_loss_wrt_projected_length (A B G L : ℝ) (hA : 0 < A) (hB : 0 < B) (hG : 0 < G) (hL : 0 < L) :
    deriv (fun L ↦ (G * (A + B) + 4 * G * L / π) / (A * B + 2 * L * (A + B) / π)) L = (-2) * G * (A ^ 2 + B ^ 2) / (π * (A * B + 2 * L * (A + B) / π) ^ 2) := by
  have hder : HasDerivAt (fun L ↦ (G * (A + B) + 4 * G * L / π) / (A * B + 2 * L * (A + B) / π)) _ L :=
    ((((hasDerivAt_id' _).const_mul (4 * G)).div_const π).const_add (G * (A + B))).fun_div (((((hasDerivAt_id' _).const_mul 2).mul_const (A + B)).div_const π).const_add (A * B)) (by positivity)
  rw [hder.deriv]
  field_simp
  ring

end MeanNumberOfIslandsTouchedBy
